import Mathlib

/-!
# Lateral hole current and body potential under the source of a power MOSFET in avalanche

In an n-channel silicon power MOSFET, avalanche holes flow sideways beneath the source to the body contact, and their ohmic drop forward-biases the parasitic npn transistor's emitter junction. The body is modelled as a strip of length Ln, thickness tt and constant sheet resistance rs. Position x runs from the contact (x = 0, zero potential) to the closed end (x = Ln); depth y is measured from the emitter junction. Holes enter at y = tt with steady, uniform current density js and leave only through the contact.

Neglecting depth variation, the current per unit width toward the contact is Kx = js·(Ln − x), and the potential is js·rs·(Ln·x − x²/2). For uniform conductivity, the two-dimensional potential is a polynomial plus a series of cos·cosh modes with index n.
-/

open Real

namespace LateralHoleCurrentAndBodyPotential

/-- The lateral current per unit width, js·(Ln − x), has derivative −js with respect to x, as the steady current balance requires. -/
theorem lateral_current_slope_eq_neg_injection (x Ln js : ℝ) (hx : 0 < x) (hLn : 0 < Ln) (hjs : 0 < js) :
    deriv (fun x ↦ js * (Ln - x)) x = -js := by
  have hder : HasDerivAt (fun x ↦ js * (Ln - x)) _ x :=
    ((hasDerivAt_id' _).const_sub Ln).const_mul js
  rw [hder.deriv]
  ring

/-- The potential js·rs·(Ln·x − x²/2) obeys Ohm's law for the sheet: its derivative with respect to x equals rs times the lateral current Kx = js·(Ln − x). -/
theorem potential_slope_eq_sheet_resistance_mul_current (x Ln js rs Kx : ℝ) (hx : 0 < x) (hLn : 0 < Ln) (hjs : 0 < js) (hrs : 0 < rs)
    (eKx : Kx = js * (Ln - x)) :
    deriv (fun x ↦ js * rs * (Ln * x - x ^ 2 / 2)) x = rs * Kx := by
  subst eKx
  have hder : HasDerivAt (fun x ↦ js * rs * (Ln * x - x ^ 2 / 2)) _ x :=
    (((hasDerivAt_id' _).const_mul Ln).fun_sub (((hasDerivAt_id' _).fun_pow 2).div_const 2)).const_mul (js * rs)
  rw [hder.deriv]
  ring

/-- At the closed end x = Ln, the potential js·rs·(Ln·x − x²/2) equals js·rs·Ln²/2. -/
theorem potential_at_closed_end (Ln js rs : ℝ) (hLn : 0 < Ln) (hjs : 0 < js) (hrs : 0 < rs) :
    js * rs * (Ln * Ln - Ln ^ 2 / 2) = js * rs * Ln ^ 2 / 2 := by
  ring

/-- The ohmic drop across the half of the strip next to the closed end, written as rs times its length Ln/2 times its mean current js·(Ln − Ln/2)/2, is one quarter of the potential at the closed end. -/
theorem far_half_drop_eq_quarter_of_closed_end_potential (Ln js rs : ℝ) (hLn : 0 < Ln) (hjs : 0 < js) (hrs : 0 < rs) :
    js * rs * (Ln / 2) * (Ln - Ln / 2) / 2 = js * rs * (Ln * Ln - Ln ^ 2 / 2) / 4 := by
  ring

/-- The polynomial part of the two-dimensional potential, js·rs·(Ln·x − x²/2 + y²/2 − tt²/6), has zero derivative with respect to x at the closed end x = Ln. -/
theorem polynomial_part_slope_zero_at_closed_end (y Ln tt js rs : ℝ) (hy : 0 < y) (hLn : 0 < Ln) (htt : 0 < tt) (hjs : 0 < js)
    (hrs : 0 < rs) :
    deriv (fun x ↦ js * rs * (Ln * x - x ^ 2 / 2 + y ^ 2 / 2 - tt ^ 2 / 6)) Ln = 0 := by
  have hder : HasDerivAt (fun x ↦ js * rs * (Ln * x - x ^ 2 / 2 + y ^ 2 / 2 - tt ^ 2 / 6)) _ Ln :=
    (((((hasDerivAt_id' _).const_mul Ln).fun_sub (((hasDerivAt_id' _).fun_pow 2).div_const 2)).add_const (y ^ 2 / 2)).sub_const (tt ^ 2 / 6)).const_mul (js * rs)
  rw [hder.deriv]
  ring

/-- For n > 0, the mode cos(nπy/tt)·cosh(nπ(Ln − x)/tt)/cosh(nπ·Ln/tt) has zero derivative with respect to x at the closed end x = Ln. -/
theorem series_mode_slope_zero_at_closed_end (y Ln tt n : ℝ) (hy : 0 < y) (hLn : 0 < Ln) (htt : 0 < tt) (hn : 0 < n) :
    deriv (fun x ↦ cos (n * π * y / tt) * cosh (n * π * (Ln - x) / tt) / cosh (n * π * Ln / tt)) Ln = 0 := by
  have hder : HasDerivAt (fun x ↦ cos (n * π * y / tt) * cosh (n * π * (Ln - x) / tt) / cosh (n * π * Ln / tt)) _ Ln :=
    (((((hasDerivAt_id' _).const_sub Ln).const_mul (n * π)).div_const tt).cosh.const_mul (cos (n * π * y / tt))).div_const (cosh (n * π * Ln / tt))
  rw [hder.deriv]
  norm_num

end LateralHoleCurrentAndBodyPotential
